import Mathlib

/-!
# Counterions around a charged cylinder at infinite dilution

Counterions of charge +e surround an infinite cylinder carrying charge −e per length b, in a neutral, salt-free coaxial cell of radius R (Poisson–Boltzmann model). The Manning parameter is ξ = l_B/b, with l_B the Bjerrum length. P is the fraction of counterions within radius r, and t = ln(r/a), where a is their closest approach to the axis.

The following results of the model are taken as premises. The variable v = 1 − ξ(1 − P) obeys dv/dt = v² + s, with v = 1 − ξ at t = 0. The osmotic coefficient is (1 + s)(1 − a²/R²)/(2ξ). At infinite dilution (R → ∞), the constant s tends to 0 for ξ ≥ 1 and to −(1 − ξ)² for ξ < 1.

In the theorems, k = ξ − 1 (used for ξ > 1) and y = ξ (used for ξ < 1).
-/

open Real

namespace CounterionsAroundAChargedCylinderAt

/-- For k = ξ − 1 > 0 and t > 0, the function v = −k/(1 + kt) satisfies dv/dt = v², the equation for v at infinite dilution above the threshold ξ = 1. -/
theorem dilute_profile_derivative_eq_square (k t : ℝ) (hk : 0 < k) (ht : 0 < t) :
    deriv (fun t ↦ (-k) / (1 + k * t)) t = (k / (1 + k * t)) ^ 2 := by
  have hder : HasDerivAt (fun t ↦ (-k) / (1 + k * t)) _ t :=
    (hasDerivAt_const _ (-k)).fun_div (((hasDerivAt_id' _).const_mul k).const_add 1) (by positivity)
  rw [hder.deriv]
  field_simp
  ring

/-- For k = ξ − 1 > 0 and t > 0, the enclosed counterion fraction P = 1 − (1 − v)/ξ with v = −k/(1 + kt) equals (1 − 1/ξ)·kt/(1 + kt). -/
theorem enclosed_fraction_of_dilute_profile (k t : ℝ) (hk : 0 < k) (ht : 0 < t) :
    1 - (1 + k / (1 + k * t)) / (1 + k) = (1 - 1 / (1 + k)) * k * t / (1 + k * t) := by
  field_simp
  ring

/-- For y = ξ > 0, the expression (1 + s)/(2ξ) with s = −(1 − ξ)² equals 1 − ξ/2. For ξ < 1 this expression is the osmotic coefficient at infinite dilution. -/
theorem dilute_osmotic_coefficient_below_threshold (y : ℝ) (hy : 0 < y) :
    (1 - (1 - y) ^ 2) / (2 * y) = 1 - y / 2 := by
  field_simp
  ring

end CounterionsAroundAChargedCylinderAt
